import Mathlib

/-!
# Anharmonic Level Energies and a Detailed-Balance Factor for Vibrational Relaxation

A diatomic molecule with vibrational quantum number v has the level energies we·(v + 1/2) − wx·(v + 1/2)². Here we is the harmonic energy hcωₑ and wx the anharmonicity energy hcωₑxₑ. In a collision the molecule can lose one vibrational quantum to translation, in the step v+1 → v. This releases the energy W = en − 2·wx·v, where en is the energy of the level v = 1 above the ground level. The thermal energy kT is th. The probability of the energy-releasing step is taken as an average over classical trajectories times exp(W/(2·th)), and that of the reverse step as the same average times exp(−W/(2·th)).
-/

open Real

namespace AnharmonicLevelEnergiesAndADetailed

/-- The energy of the anharmonic level v, counted from the ground level, equals (we − 2·wx)·v − wx·v·(v − 1). -/
theorem vibrational_energy_from_ground_level (v we wx : ℝ) (hv : 0 < v) (hwe : 0 < we) (hwx : 0 < wx) :
    we * (v + 1 / 2) - wx * (v + 1 / 2) ^ 2 - we / 2 + wx / 4 = (we - 2 * wx) * v - wx * v * (v - 1) := by
  ring

/-- The factor exp(W/(2·th)) of the step v+1 → v, divided by that of the step 1 → 0, equals exp(−wx·v/th). -/
theorem detailed_balance_factor_relative_to_one_zero (v wx en th : ℝ) (hv : 0 < v) (hwx : 0 < wx) (hen : 0 < en) (hth : 0 < th) :
    exp ((en - 2 * wx * v - en) / (2 * th)) = exp ((-wx) * v / th) := by
  ring

end AnharmonicLevelEnergiesAndADetailed
